import Mathlib

/-!
# Gauge parameter and photon cutoff in the low-energy self-energy of hydrogen

The order-e² self-energy of hydrogen is taken for a nonrelativistic, spinless electron in a covariant gauge (ħ = c = 1, e² = 4πα). Here al is α, xi the gauge parameter ξ (Feynman 1, Fried–Yennie 3), kap the photon momentum κ, Lc its cutoff Λ, and w the photon frequency k₀. In the first two theorems dl is the excitation energy Δ of an intermediate state; afterwards it is δ = p²/2m − Eₐ, the distance from the free energy shell of an electron with bound-state energy Eₐ. In the static limit (zeroth order in velocities at fixed δ), the free electron's self-energy, minus its on-shell value, is σ = (αδ/2π)[(ξ−3) ln(1+Λ/δ) − (ξ−1)Λ/(Λ+δ)]. Finally, sv is s = √(1+Λ/Ry), with Ry the Rydberg energy; the 1s average M = ⟨δΛ/(Λ+δ)⟩ is taken as 2(s−1)(s+3)Ry/(s+1)². All variables are positive.
-/

open Real

namespace GaugeParameterAndPhotonCutoffIn

/-- The weight 1 − Δ²/κ² of the charge and the longitudinal current together, divided by 2κ(κ+Δ), equals (κ−Δ)/(2κ³). -/
theorem charge_and_longitudinal_current_cancel_denominator (kap dl : ℝ) (hkap : 0 < kap) (hdl : 0 < dl) :
    (1 - dl ^ 2 / kap ^ 2) / (2 * kap * (kap + dl)) = (kap - dl) / (2 * kap ^ 3) := by
  field_simp
  ring

/-- The transverse dipole integrand, the product of −e², the measure 4πκ²/(2π)³, the angular factor 2/3 and the subtracted term 1/(2κ(κ+Δ)) − 1/(2κ²), is the derivative with respect to κ of (2α/3π) Δ ln(1+κ/Δ). -/
theorem subtracted_transverse_integrand_has_log_antiderivative (kap dl al : ℝ) (hkap : 0 < kap) (hdl : 0 < dl) (hal : 0 < al) :
    (-(4 * π * al)) * (4 * π * kap ^ 2 / (2 * π) ^ 3) * (2 / 3) * (1 / (2 * kap * (kap + dl)) - 1 / (2 * kap ^ 2)) = deriv (fun kap ↦ 2 * al / (3 * π) * dl * log (1 + kap / dl)) kap := by
  have hder : HasDerivAt (fun kap ↦ 2 * al / (3 * π) * dl * log (1 + kap / dl)) _ kap :=
    ((((hasDerivAt_id' _).div_const dl).const_add 1).log (by positivity)).const_mul (2 * al / (3 * π) * dl)
  rw [hder.deriv]
  field_simp
  ring

/-- The derivative of σ with respect to Λ equals the subtracted static integrand (2α/π)κ²[1/(2κ(κ+δ)) + (ξ−1)δ/(4κ(κ+δ)²) − 1/(2κ²)] at κ = Λ. -/
theorem static_self_energy_cutoff_derivative_eq_integrand (xi dl al Lc : ℝ) (hxi : 0 < xi) (hdl : 0 < dl) (hal : 0 < al) (hLc : 0 < Lc) :
    deriv (fun Lc ↦ al * dl / (2 * π) * ((xi - 3) * log (1 + Lc / dl) - (xi - 1) * Lc / (Lc + dl))) Lc = 2 * al / π * Lc ^ 2 * (1 / (2 * Lc * (Lc + dl)) + (xi - 1) * dl / (4 * Lc * (Lc + dl) ^ 2) - 1 / (2 * Lc ^ 2)) := by
  have hder : HasDerivAt (fun Lc ↦ al * dl / (2 * π) * ((xi - 3) * log (1 + Lc / dl) - (xi - 1) * Lc / (Lc + dl))) _ Lc :=
    ((((((hasDerivAt_id' _).div_const dl).const_add 1).log (by positivity)).const_mul (xi - 3)).fun_sub (((hasDerivAt_id' _).const_mul (xi - 1)).fun_div ((hasDerivAt_id' _).add_const dl) (by positivity))).const_mul (al * dl / (2 * π))
  rw [hder.deriv]
  field_simp
  ring

/-- The product 1/(−k₀) · (−δ)/(−k₀−δ), which arises in the static limit when the nucleus acts between emission and absorption, equals 1/(−k₀) − 1/(−k₀−δ). This is the on-shell minus the off-shell free propagation factor. -/
theorem rest_term_denominators_eq_neg_subtracted_free_denominator (w dl : ℝ) (hw : 0 < w) (hdl : 0 < dl) (hne : (-w) - dl ≠ 0) (hne1 : -w ≠ 0) :
    1 / (-w) * (-dl) / ((-w) - dl) = 1 / (-w) - 1 / ((-w) - dl) := by
  field_simp
  ring

/-- The static self-energy varies with the cutoff as Λ ∂σ/∂Λ = (αδ/2π)[(ξ−1)y² − 2y], where y = Λ/(Λ+δ). -/
theorem static_self_energy_logarithmic_cutoff_derivative (xi dl al Lc : ℝ) (hxi : 0 < xi) (hdl : 0 < dl) (hal : 0 < al) (hLc : 0 < Lc) :
    Lc * deriv (fun Lc ↦ al * dl / (2 * π) * ((xi - 3) * log (1 + Lc / dl) - (xi - 1) * Lc / (Lc + dl))) Lc = al * dl / (2 * π) * ((xi - 1) * (Lc / (Lc + dl)) ^ 2 - 2 * Lc / (Lc + dl)) := by
  have hder : HasDerivAt (fun Lc ↦ al * dl / (2 * π) * ((xi - 3) * log (1 + Lc / dl) - (xi - 1) * Lc / (Lc + dl))) _ Lc :=
    ((((((hasDerivAt_id' _).div_const dl).const_add 1).log (by positivity)).const_mul (xi - 3)).fun_sub (((hasDerivAt_id' _).const_mul (xi - 1)).fun_div ((hasDerivAt_id' _).add_const dl) (by positivity))).const_mul (al * dl / (2 * π))
  rw [hder.deriv]
  field_simp
  ring

/-- In the Fried–Yennie gauge ξ = 3, the static self-energy obeys Λ ∂σ/∂Λ = −(α/π) δ²Λ/(Λ+δ)². -/
theorem fried_yennie_logarithmic_cutoff_derivative (dl al Lc : ℝ) (hdl : 0 < dl) (hal : 0 < al) (hLc : 0 < Lc) :
    Lc * deriv (fun Lc ↦ al * dl / (2 * π) * ((3 - 3) * log (1 + Lc / dl) - (3 - 1) * Lc / (Lc + dl))) Lc = (-al) / π * dl ^ 2 * Lc / (Lc + dl) ^ 2 := by
  have hder : HasDerivAt (fun Lc ↦ al * dl / (2 * π) * ((3 - 3) * log (1 + Lc / dl) - (3 - 1) * Lc / (Lc + dl))) _ Lc :=
    ((((((hasDerivAt_id' _).div_const dl).const_add 1).log (by positivity)).const_mul (3 - 3)).fun_sub (((hasDerivAt_id' _).const_mul (3 - 1)).fun_div ((hasDerivAt_id' _).add_const dl) (by positivity))).const_mul (al * dl / (2 * π))
  rw [hder.deriv]
  ring

/-- The expression 2(s−1)(s+3)/(s+1)² for the 1s average M, in units of Ry, falls short of 2 by exactly 8/(s+1)². -/
theorem ground_state_average_deficit_from_two_rydberg (sv : ℝ) (hsv : 0 < sv) :
    2 - 2 * (sv - 1) * (sv + 3) / (sv + 1) ^ 2 = 8 / (sv + 1) ^ 2 := by
  field_simp
  ring

end GaugeParameterAndPhotonCutoffIn
